import Mathlib

/-!
# Breakdown voltages of a spherical p-well corner and a plane junction

A p-well corner, a sphere part of radius r, and a plane junction break down on the same uniformly doped drift layer. At breakdown the plane depletion width is W > r, and the corner's depletion edge has radius b. The ionisation rate goes as the seventh power of the field; in the corner's ionisation integral alone, the field is taken as inverse-square out to infinity.

x is r/W, y is the corner's peak field divided by the plane junction's, and u is y/x. Gauss's law gives (b/W)³ = x³ + 3yx². The ratio of corner to plane breakdown voltage is 2(b/W)³/(3x) + x²/3 − (b/W)². Its derivative with respect to x is 2x/7 times the bracket 7 + 6u − (7 + 13u)/(1 + 3u)^(1/3). c4, c3 and −c2 are the coefficients of u⁴, u³ and u² when the bracket's two terms are compared by their cubes.
-/

open Real

namespace BreakdownVoltagesOfASphericalP

/-- The two positive terms of the breakdown voltage ratio, 2(b/W)³/(3x) with (b/W)³ = x³ + 3yx² and x²/3, add up to x² + 2xy. -/
theorem voltage_ratio_positive_terms_sum (x y : ℝ) (hx : 0 < x) (hy : 0 < y) :
    2 * (x ^ 3 + 3 * y * x ^ 2) / (3 * x) + x ^ 2 / 3 = x ^ 2 + 2 * x * y := by
  field_simp
  ring

/-- The difference between the cubes of the two terms in the slope's bracket, multiplied by 1 + 3u, equals u²(c4u² + c3u − c2). -/
theorem slope_bracket_cubes_difference (u c2 c3 c4 : ℝ) (hu : 0 < u) (ec2 : c2 = 3 * 7 * 13 ^ 2 - 3 * 7 * 6 ^ 2 - 9 * 7 ^ 2 * 6)
    (ec3 : c3 = 6 ^ 3 + 9 * 6 ^ 2 * 7 - 13 ^ 3) (ec4 : c4 = 3 * 6 ^ 3) :
    (1 + 3 * u) * (7 + 6 * u) ^ 3 - (7 + 13 * u) ^ 3 = u ^ 2 * (c4 * u ^ 2 + c3 * u - c2) := by
  subst ec4 ec3 ec2
  ring

end BreakdownVoltagesOfASphericalP
